import Mathlib

/-!
# Limiting current of a recessed round pillar: algebra behind the bounds on the access length

Metal ions diffuse steadily through stagnant, unbounded electrolyte to the floor of an isolated round cavity of radius A and depth H in an impermeable mask. The concentration c is zero on the floor and c_b far away; the depletion is 1 − c/c_b. The mean limiting current density is proportional to 1/(H + b), which defines the access length b.

Two trial fields bound b through their energies (volume integrals of the squared depletion gradient or squared flow). A uniform depletion m at the mouth carries flux 4Am and energy 4Am² in the half-space above, and leads to b ≥ πA/4. A uniform flow of unit total flux through the mouth has half-space energy (8/3)A³/(πA²)², and leads to b ≤ 8A/(3π). These field integrals are taken as given. X and Y are positive lengths: a depth and an access length, or two access lengths.
-/

open Real

namespace LimitingCurrentOfARecessedRound

/-- For positive X, Y and m, the expression (1 − m)²/X + m²/Y equals 1/(X + Y) plus (X + Y)/(XY) times the square of m − Y/(X + Y). With X = H and Y = πA/4, this expression is the energy per unit mouth area of the trial field with uniform mouth depletion m. -/
theorem trial_energy_completed_square (X Y m : ℝ) (hX : 0 < X) (hY : 0 < Y) (hm : 0 < m) :
    (1 - m) ^ 2 / X + m ^ 2 / Y = 1 / (X + Y) + (X + Y) / (X * Y) * (m - Y / (X + Y)) ^ 2 := by
  field_simp
  ring

/-- At the mouth depletion m = (πA/4)/(H + πA/4), the trial field's total flux through the cavity, πA²(1 − m)/H, equals its total flux in the half-space, 4Am. -/
theorem cavity_and_half_space_fluxes_balance (A H : ℝ) (hA : 0 < A) (hH : 0 < H) :
    π * A ^ 2 * (1 - π * A / 4 / (H + π * A / 4)) / H = 4 * A * (π * A / 4 / (H + π * A / 4)) := by
  field_simp
  ring

/-- For the uniform trial flow of unit total flux, the cavity energy πA²H/(πA²)² and the half-space energy (8/3)A³/(πA²)² add up to (H + 8A/(3π))/(πA²). -/
theorem uniform_flux_energy_sum (A H : ℝ) (hA : 0 < A) (hH : 0 < H) :
    π * A ^ 2 * H / (π * A ^ 2) ^ 2 + 8 / 3 * A ^ 3 / (π * A ^ 2) ^ 2 = (H + 8 * A / (3 * π)) / (π * A ^ 2) := by
  field_simp

/-- At the same depth H, the ratio of the current densities for access lengths X and Y, proportional to 1/(H + X) and 1/(H + Y) respectively, minus one equals (Y − X)/(H + X). -/
theorem relative_current_difference_of_two_access_lengths (H X Y : ℝ) (hH : 0 < H) (hX : 0 < X) (hY : 0 < Y) :
    1 / (H + X) / (1 / (H + Y)) - 1 = (Y - X) / (H + X) := by
  field_simp
  ring

end LimitingCurrentOfARecessedRound
